import Mathlib

/-!
# Angular acceptance and band edges of a periodic multilayer mirror

A semi-infinite multilayer mirror of period d is modelled as an attenuating uniform medium of constant real mean index m, each wave being reflected once. At vacuum wavelength λ and vacuum incidence angle θ from the normal, the round-trip phase per period is 2πu, with u = (2d/λ)√(m²−sin²θ). The first-order reflectance peaks at u = 1 and halves at u = 1±v/2, so v is the relative full width at half maximum in wavenumber.

At fixed wavelength, an angle is accepted if u lies between these half-maximum values:
m²[1−(1+v/2)²/p²] ≤ sin²θ ≤ m²[1−(1−v/2)²/p²].
Here p is the tuning 2md/λ.

In the two band-edge theorems, p is instead the peak wavelength at fixed angle, and the band edges (half-maximum wavelengths) are p/(1+v/2) and p/(1−v/2). The theorems are algebraic identities that take these bounds and edges as given.
-/

open Real

namespace AngularAcceptanceAndBandEdgesOf

/-- At tuning p, the upper and lower acceptance bounds on sin²θ differ by 2m²v/p². -/
theorem acceptance_bounds_difference (m p v : ℝ) (hm : 0 < m) (hp : 0 < p) (hv : 0 < v) :
    m ^ 2 * (1 - (1 - v / 2) ^ 2 / p ^ 2) - m ^ 2 * (1 - (1 + v / 2) ^ 2 / p ^ 2) = 2 * m ^ 2 * v / p ^ 2 := by
  ring

/-- At tuning 1, where the band is centred at normal incidence, the upper acceptance bound on sin²θ, divided by m², equals v − v²/4. -/
theorem upper_acceptance_bound_at_centred_tuning (v : ℝ) (hv : 0 < v) :
    1 - (1 - v / 2) ^ 2 = v - v ^ 2 / 4 := by
  ring

/-- At tuning 1 + v/2, where the operating wavelength lies at the short-wavelength edge of the normal-incidence band, the upper acceptance bound on sin²θ, divided by m², equals 2v/(1 + v/2)². -/
theorem upper_acceptance_bound_at_edge_tuning (v : ℝ) (hv : 0 < v) :
    1 - (1 - v / 2) ^ 2 / (1 + v / 2) ^ 2 = 2 * v / (1 + v / 2) ^ 2 := by
  field_simp
  ring

/-- The harmonic mean of the band edges p/(1 + v/2) and p/(1 − v/2) is the peak wavelength p. -/
theorem peak_wavelength_is_harmonic_mean_of_band_edges (p v : ℝ) (hp : 0 < p) (hv : 0 < v) (hne : p / (1 + v / 2) + p / (1 - v / 2) ≠ 0)
    (hne1 : 1 - v / 2 ≠ 0) :
    2 * (p / (1 + v / 2)) * (p / (1 - v / 2)) / (p / (1 + v / 2) + p / (1 - v / 2)) = p := by
  grind

/-- The long-wavelength band edge minus the short-wavelength one, divided by their arithmetic mean, equals the relative width v. -/
theorem relative_width_from_band_edges (p v : ℝ) (hp : 0 < p) (hv : 0 < v) (hne : p / (1 - v / 2) + p / (1 + v / 2) ≠ 0)
    (hne1 : 1 - v / 2 ≠ 0) :
    2 * (p / (1 - v / 2) - p / (1 + v / 2)) / (p / (1 - v / 2) + p / (1 + v / 2)) = v := by
  grind

end AngularAcceptanceAndBandEdgesOf
